import Mathlib

/-!
# Elmore delays of a wordline cut into centre-fed segments

A uniform wordline of total resistance Rt and total capacitance Ct is driven from one end. An identical line is cut into m equal isolated segments, each fed at its centre. Every feed has resistance rt, and the strap is an ideal voltage source. Delays are Elmore delays for a voltage step of height u, taken as exact.

The measured delays are a at the far end of the uncut line and b at the open end of a segment; g is the charge taken by the whole uncut line. Their standard uncertainties are sa, sb and sg, with independent errors. From the readings, tauS is the inferred product of line resistance and line capacitance, thetaS that of feed resistance and line capacitance, and RS the inferred line resistance, with first-order variance varR. A timing offset d > 0 is added equally to all delay readings.
-/

open Real

namespace ElmoreDelaysOfAWordlineCut

/-- The far-end delay of the uncut line, divided by the open-end delay of a centre-fed segment, equals 4m² times (Rt·Ct/2 + rt·Ct)/(Rt·Ct/2 + 4m·rt·Ct). -/
theorem end_driven_to_segment_delay_ratio (Rt Ct rt m : ℝ) (hRt : 0 < Rt) (hCt : 0 < Ct) (hrt : 0 < rt) (hm : 0 < m) :
    (rt * Ct + Rt * Ct / 2) / (rt * Ct / m + Rt * Ct / (8 * m ^ 2)) = 4 * m ^ 2 * (Rt * Ct / 2 + rt * Ct) / (Rt * Ct / 2 + 4 * m * rt * Ct) := by
  field_simp
  ring

/-- To first order, the variance of the inferred line resistance–capacitance product is (8m/(4m − 1))²·(sa² + m²·sb²). -/
theorem variance_of_inferred_line_time_constant (m a b sa sb : ℝ) (hm : 0 < m) (ha : 0 < a) (hb : 0 < b) (hsa : 0 < sa) (hsb : 0 < sb)
    (hne : 4 * m - 1 ≠ 0) :
    (deriv (fun a ↦ 8 * m * (a - m * b) / (4 * m - 1)) a) ^ 2 * sa ^ 2 + (deriv (fun b ↦ 8 * m * (a - m * b) / (4 * m - 1)) b) ^ 2 * sb ^ 2 = (8 * m / (4 * m - 1)) ^ 2 * (sa ^ 2 + m ^ 2 * sb ^ 2) := by
  have hder1 : HasDerivAt (fun a ↦ 8 * m * (a - m * b) / (4 * m - 1)) _ a :=
    (((hasDerivAt_id' _).sub_const (m * b)).const_mul (8 * m)).div_const (4 * m - 1)
  have hder2 : HasDerivAt (fun b ↦ 8 * m * (a - m * b) / (4 * m - 1)) _ b :=
    ((((hasDerivAt_id' _).const_mul m).const_sub a).const_mul (8 * m)).div_const (4 * m - 1)
  rw [hder1.deriv, hder2.deriv]
  ring

/-- The first-order variance of the inferred line resistance is the sum of a contribution from the two delay readings and the contribution RS²·sg²/g² from the charge reading. -/
theorem variance_of_inferred_line_resistance (m a b g u sa sb sg tauS RS varR : ℝ) (hm : 0 < m) (ha : 0 < a) (hb : 0 < b) (hg : 0 < g)
    (hu : 0 < u) (hsa : 0 < sa) (hsb : 0 < sb) (hsg : 0 < sg) (hne : 4 * m - 1 ≠ 0)
    (etauS : tauS = 8 * m * (a - m * b) / (4 * m - 1)) (eRS : RS = tauS * u / g)
    (evarR : varR = (deriv (fun a ↦ 8 * m * (a - m * b) / (4 * m - 1) * u / g) a) ^ 2 * sa ^ 2 + (deriv (fun b ↦ 8 * m * (a - m * b) / (4 * m - 1) * u / g) b) ^ 2 * sb ^ 2 + (deriv (fun g ↦ 8 * m * (a - m * b) / (4 * m - 1) * u / g) g) ^ 2 * sg ^ 2) :
    varR = (u / g) ^ 2 * (8 * m / (4 * m - 1)) ^ 2 * (sa ^ 2 + m ^ 2 * sb ^ 2) + RS ^ 2 * sg ^ 2 / g ^ 2 := by
  subst evarR eRS etauS
  have hder1 : HasDerivAt (fun a ↦ 8 * m * (a - m * b) / (4 * m - 1) * u / g) _ a :=
    (((((hasDerivAt_id' _).sub_const (m * b)).const_mul (8 * m)).div_const (4 * m - 1)).mul_const u).div_const g
  have hder2 : HasDerivAt (fun b ↦ 8 * m * (a - m * b) / (4 * m - 1) * u / g) _ b :=
    ((((((hasDerivAt_id' _).const_mul m).const_sub a).const_mul (8 * m)).div_const (4 * m - 1)).mul_const u).div_const g
  have hder3 : HasDerivAt (fun g ↦ 8 * m * (a - m * b) / (4 * m - 1) * u / g) _ g :=
    (hasDerivAt_const _ (8 * m * (a - m * b) / (4 * m - 1) * u)).fun_div (hasDerivAt_id' _) (by positivity)
  rw [hder1.deriv, hder2.deriv, hder3.deriv]
  ring

/-- Adding the same offset d to both delay readings changes the inferred line resistance–capacitance product by −8m(m − 1)d/(4m − 1). -/
theorem line_time_constant_shift_from_timing_offset (m a b d tauS : ℝ) (hm : 0 < m) (ha : 0 < a) (hb : 0 < b) (hd : 0 < d)
    (hne : 4 * m - 1 ≠ 0) (etauS : tauS = 8 * m * (a - m * b) / (4 * m - 1)) :
    8 * m * (a + d - m * (b + d)) / (4 * m - 1) - tauS = (-8) * m * (m - 1) * d / (4 * m - 1) := by
  subst etauS
  ring

/-- Adding the same offset d to both delay readings changes the inferred product of feed resistance and line capacitance by (4m² − 1)d/(4m − 1). -/
theorem feed_time_constant_shift_from_timing_offset (m a b d thetaS : ℝ) (hm : 0 < m) (ha : 0 < a) (hb : 0 < b) (hd : 0 < d)
    (hne : 4 * m - 1 ≠ 0) (ethetaS : thetaS = (4 * m ^ 2 * b - a) / (4 * m - 1)) :
    (4 * m ^ 2 * (b + d) - (a + d)) / (4 * m - 1) - thetaS = (4 * m ^ 2 - 1) * d / (4 * m - 1) := by
  subst ethetaS
  ring

/-- If the delay read at a segment's centre shifts by d and its predicted value thetaS/m shifts by (4m² − 1)d/(m(4m − 1)), the difference between reading and prediction shifts by −(m − 1)d/(m(4m − 1)). -/
theorem segment_centre_residual_shift_from_timing_offset (m d : ℝ) (hm : 0 < m) (hd : 0 < d) (hne : m * (4 * m - 1) ≠ 0) :
    d - (4 * m ^ 2 - 1) * d / (m * (4 * m - 1)) = (-(m - 1)) * d / (m * (4 * m - 1)) := by
  grind

end ElmoreDelaysOfAWordlineCut
